import Mathlib

/-!
# Recoil atoms crossing a planar surface barrier

Recoil atoms in a solid cross a planar surface barrier of height U > 0 (an energy) into the vacuum, classically and without collisions. Inside the solid an atom has mass ms, speed v and angle th to the outward surface normal, so its kinetic energy is ms·v²/2.

For the motion through the barrier, the potential energy rises linearly from 0 to U across a layer of width w. The normal velocity starts at v·cos th and decreases at the constant rate U/(ms·w).

For the energy spectrum, the velocities inside are isotropic and the outward flux per unit energy is A/E², with E the kinetic energy inside and A a constant. The escaping flux per unit energy is then A·x/(x + U)³, where x = E − U is the kinetic energy in the vacuum. The factor A is left out below.
-/

open Real

namespace RecoilAtomsCrossingAPlanarSurface

/-- At the time ms·w·v·cos th/U, the initial normal velocity divided by the deceleration, the distance travelled along the normal under this constant deceleration is w·(ms·v²/2)·cos² th/U. -/
theorem distance_in_linear_barrier_at_stopping_time (th v ms w U : ℝ) (hth : 0 < th) (hv : 0 < v) (hms : 0 < ms) (hw : 0 < w) (hU : 0 < U) :
    v * cos th * (ms * w * v * cos th / U) - U / (2 * ms * w) * (ms * w * v * cos th / U) ^ 2 = w * (ms * v ^ 2 / 2) * (cos th) ^ 2 / U := by
  field_simp
  ring

/-- The derivative of the escaping spectrum x/(x + U)³ with respect to the vacuum kinetic energy x is (U − 2x)/(x + U)⁴ for x > 0. -/
theorem deriv_escaping_energy_spectrum (x U : ℝ) (hx : 0 < x) (hU : 0 < U) :
    deriv (fun x ↦ x / (x + U) ^ 3) x = (U - 2 * x) / (x + U) ^ 4 := by
  have hder : HasDerivAt (fun x ↦ x / (x + U) ^ 3) _ x :=
    (hasDerivAt_id' _).fun_div (((hasDerivAt_id' _).add_const U).fun_pow 3) (by positivity)
  rw [hder.deriv]
  field_simp
  ring

end RecoilAtomsCrossingAPlanarSurface
